import Mathlib

/-!
# Snap-off limit of a stretched solder joint under its own weight

A molten solder joint at rest is pinned to two coaxial horizontal pads of radius a, a distance gap apart. Without weight, a cylindrical joint loses stability at gap = 2πa. Gravity g enters through the Bond number B = ρga²/σ (density ρ, surface tension σ). With L = gap/a and x = height/a, the linear response of the cross-section's fractional excess is u = 2B[(x − L/2) − (L/2)·sin(x − L/2)/sin(L/2)].

Near the limit, with a small ordering parameter eta, gap = 2πa(1 − eta·d) and the volume is V = πa²·gap·(1 + eta·v). The stability margin is ep = eta·(d + v/2). To leading order, the equilibrium amplitude A of the mode sin(2πx/L) in u satisfies B = ep·A/2 − 3A³/32. Snap-off occurs at the right side's maximum over positive A, at A = 4√ep/3.
-/

open Real

namespace SnapOffLimitOfAStretched

/-- A cylinder of length gap and radius gap/(2π), the radius at the weightless stability limit, has volume gap³/(4π). -/
theorem cylinder_volume_at_weightless_limit (gap : ℝ) (hgap : 0 < gap) :
    π * (gap / (2 * π)) ^ 2 * gap = gap ^ 3 / (4 * π) := by
  field_simp
  ring

/-- For L > 0 with sin(L/2) ≠ 0, the term (L/2)·sin(x − L/2)/sin(L/2) equals L/2 at x = L. The linear response u therefore vanishes at the upper pad. -/
theorem linear_response_vanishes_at_upper_pad (L : ℝ) (hL : 0 < L) (hne : sin (L / 2) ≠ 0) :
    L / 2 * sin (L - L / 2) / sin (L / 2) = L / 2 := by
  field_simp
  ring

/-- For positive v and d, the volume ratio 4πV/gap³ = (1 + eta·v)/(1 − eta·d)² has derivative 2(d + v/2) with respect to eta at eta = 0. -/
theorem first_order_volume_excess_is_twice_margin (v d : ℝ) (hv : 0 < v) (hd : 0 < d) (hne : (1 - 0 * d) ^ 2 ≠ 0) :
    deriv (fun eta ↦ (1 + eta * v) / (1 - eta * d) ^ 2) 0 = 2 * (d + v / 2) := by
  have hder : HasDerivAt (fun eta ↦ (1 + eta * v) / (1 - eta * d) ^ 2) _ 0 :=
    (((hasDerivAt_id' _).mul_const v).const_add 1).fun_div ((((hasDerivAt_id' _).mul_const d).const_sub 1).fun_pow 2) (by positivity)
  rw [hder.deriv]
  ring

/-- For a positive margin ep, the equilibrium expression ep·A/2 − 3A³/32 for the Bond number takes the value (4/9)·ep^(3/2) at the amplitude A = 4√ep/3. -/
theorem bond_number_at_critical_amplitude (ep : ℝ) (hep : 0 < ep) :
    ep * (4 * √ep / 3) / 2 - 3 * (4 * √ep / 3) ^ 3 / 32 = 4 * (√ep) ^ 3 / 9 := by
  field_simp
  rw [Real.sq_sqrt (by positivity)]
  ring

end SnapOffLimitOfAStretched
